import Mathlib

/-!
# Mechanical gain in polishing with parallel dissolution

A metal surface in a reactive slurry is partly bare and partly covered by a reacted layer. The layer forms on bare sites and leaves covered sites by abrasion and by dissolution, the only paths by which metal is lost. The constant coefficients k1 (formation), k2 (abrasion) and k3 (dissolution) are fluxes in metal atoms per area and time, each for all sites available; Ksum is their sum. Static etching is the case without abrasion, with k1 and k3 unchanged.

Gam is the number of metal atoms per area in a full layer, th0 the initial covered fraction and tht that at time t. The steady covered fractions are thp with abrasion and ths in static etching; the corresponding steady metal fluxes are Jp and Js. dJ stands for the closed form k1²·k2/((k1 + k3)·Ksum) of the mechanical gain Jp − Js.
-/

open Real

namespace MechanicalGainInPolishingWithParallel

/-- The covered fraction that relaxes exponentially from th0 towards thp, with time constant Gam/Ksum, satisfies the layer balance: Gam times its time derivative equals formation minus abrasion and dissolution. -/
theorem exponential_coverage_satisfies_layer_balance (k1 k2 k3 Gam t th0 Ksum thp tht : ℝ) (hk1 : 0 < k1) (hk2 : 0 < k2) (hk3 : 0 < k3)
    (hGam : 0 < Gam) (ht : 0 < t) (hth0 : 0 < th0) (eKsum : Ksum = k1 + k2 + k3)
    (ethp : thp = k1 / Ksum) (etht : tht = thp + (th0 - thp) * exp ((-Ksum) * t / Gam)) :
    Gam * deriv (fun t ↦ k1 / (k1 + k2 + k3) + (th0 - k1 / (k1 + k2 + k3)) * exp ((-(k1 + k2 + k3)) * t / Gam)) t = k1 * (1 - tht) - (k2 + k3) * tht := by
  subst etht ethp eKsum
  have hder : HasDerivAt (fun t ↦ k1 / (k1 + k2 + k3) + (th0 - k1 / (k1 + k2 + k3)) * exp ((-(k1 + k2 + k3)) * t / Gam)) _ t :=
    ((((hasDerivAt_id' _).const_mul (-(k1 + k2 + k3))).div_const Gam).exp.const_mul (th0 - k1 / (k1 + k2 + k3))).const_add (k1 / (k1 + k2 + k3))
  rw [hder.deriv]
  field_simp
  ring

/-- The metal flux by abrasion and dissolution at coverage thp, minus the dissolution flux at the static coverage ths, equals the mechanical gain dJ. -/
theorem polishing_flux_minus_static_flux_eq_gain (k1 k2 k3 Ksum dJ thp ths : ℝ) (hk1 : 0 < k1) (hk2 : 0 < k2) (hk3 : 0 < k3)
    (eKsum : Ksum = k1 + k2 + k3) (edJ : dJ = k1 ^ 2 * k2 / ((k1 + k3) * Ksum))
    (ethp : thp = k1 / Ksum) (eths : ths = k1 / (k1 + k3)) :
    (k2 + k3) * thp - k3 * ths = dJ := by
  subst eths ethp edJ eKsum
  field_simp
  ring

/-- The ratio of the polishing flux to the static etching flux is 1 + k1·k2/(k3·Ksum). -/
theorem polishing_to_static_flux_ratio (k1 k2 k3 Ksum Jp Js : ℝ) (hk1 : 0 < k1) (hk2 : 0 < k2) (hk3 : 0 < k3)
    (eKsum : Ksum = k1 + k2 + k3) (eJp : Jp = k1 * (k2 + k3) / Ksum)
    (eJs : Js = k1 * k3 / (k1 + k3)) :
    Jp / Js = 1 + k1 * k2 / (k3 * Ksum) := by
  subst eJs eJp eKsum
  field_simp
  ring

/-- The mechanical gain equals the static coverage ths times the steady abraded flux k2·thp. -/
theorem gain_eq_static_coverage_mul_abraded_flux (k1 k2 k3 Ksum dJ thp ths : ℝ) (hk1 : 0 < k1) (hk2 : 0 < k2) (hk3 : 0 < k3)
    (eKsum : Ksum = k1 + k2 + k3) (edJ : dJ = k1 ^ 2 * k2 / ((k1 + k3) * Ksum))
    (ethp : thp = k1 / Ksum) (eths : ths = k1 / (k1 + k3)) :
    dJ = ths * k2 * thp := by
  subst eths ethp edJ eKsum
  field_simp

/-- The derivative of the mechanical gain with respect to the abrasion coefficient k2 is the square of the steady coverage under abrasion. -/
theorem deriv_gain_wrt_abrasion_eq_coverage_sq (k1 k2 k3 Ksum thp : ℝ) (hk1 : 0 < k1) (hk2 : 0 < k2) (hk3 : 0 < k3)
    (eKsum : Ksum = k1 + k2 + k3) (ethp : thp = k1 / Ksum) :
    deriv (fun k2 ↦ k1 * (k2 + k3) / (k1 + k2 + k3) - k1 * k3 / (k1 + k3)) k2 = thp ^ 2 := by
  subst ethp eKsum
  have hder : HasDerivAt (fun k2 ↦ k1 * (k2 + k3) / (k1 + k2 + k3) - k1 * k3 / (k1 + k3)) _ k2 :=
    ((((hasDerivAt_id' _).add_const k3).const_mul k1).fun_div (((hasDerivAt_id' _).const_add k1).add_const k3) (by positivity)).sub_const (k1 * k3 / (k1 + k3))
  rw [hder.deriv]
  field_simp
  ring

/-- The derivative of the mechanical gain with respect to the dissolution coefficient k3 is the square of the steady coverage under abrasion minus the square of the static coverage. -/
theorem deriv_gain_wrt_dissolution_eq_coverage_sq_diff (k1 k2 k3 Ksum thp ths : ℝ) (hk1 : 0 < k1) (hk2 : 0 < k2) (hk3 : 0 < k3)
    (eKsum : Ksum = k1 + k2 + k3) (ethp : thp = k1 / Ksum) (eths : ths = k1 / (k1 + k3)) :
    deriv (fun k3 ↦ k1 * (k2 + k3) / (k1 + k2 + k3) - k1 * k3 / (k1 + k3)) k3 = thp ^ 2 - ths ^ 2 := by
  subst eths ethp eKsum
  have hder : HasDerivAt (fun k3 ↦ k1 * (k2 + k3) / (k1 + k2 + k3) - k1 * k3 / (k1 + k3)) _ k3 :=
    ((((hasDerivAt_id' _).const_add k2).const_mul k1).fun_div ((hasDerivAt_id' _).const_add (k1 + k2)) (by positivity)).fun_sub (((hasDerivAt_id' _).const_mul k1).fun_div ((hasDerivAt_id' _).const_add k1) (by positivity))
  rw [hder.deriv]
  field_simp
  ring

/-- The derivative of the logarithm of the mechanical gain with respect to the formation coefficient k1 is 2/k1 − 1/(k1 + k3) − 1/Ksum. -/
theorem deriv_log_gain_wrt_formation (k1 k2 k3 Ksum : ℝ) (hk1 : 0 < k1) (hk2 : 0 < k2) (hk3 : 0 < k3)
    (eKsum : Ksum = k1 + k2 + k3) :
    deriv (fun k1 ↦ log (k1 ^ 2 * k2 / ((k1 + k3) * (k1 + k2 + k3)))) k1 = 2 / k1 - 1 / (k1 + k3) - 1 / Ksum := by
  subst eKsum
  have hder : HasDerivAt (fun k1 ↦ log (k1 ^ 2 * k2 / ((k1 + k3) * (k1 + k2 + k3)))) _ k1 :=
    ((((hasDerivAt_id' _).fun_pow 2).mul_const k2).fun_div (((hasDerivAt_id' _).add_const k3).fun_mul (((hasDerivAt_id' _).add_const k2).add_const k3)) (by positivity)).log (by positivity)
  rw [hder.deriv]
  field_simp
  ring

/-- The ratio of the static etching flux to the mechanical gain is (k3/k1)·(1 + (k1 + k3)/k2). -/
theorem static_flux_to_gain_ratio (k1 k2 k3 Js Ksum dJ : ℝ) (hk1 : 0 < k1) (hk2 : 0 < k2) (hk3 : 0 < k3)
    (eJs : Js = k1 * k3 / (k1 + k3)) (eKsum : Ksum = k1 + k2 + k3)
    (edJ : dJ = k1 ^ 2 * k2 / ((k1 + k3) * Ksum)) :
    Js / dJ = k3 / k1 * (1 + (k1 + k3) / k2) := by
  subst edJ eKsum eJs
  field_simp
  ring

end MechanicalGainInPolishingWithParallel
